import Mathlib

/-!
# Derivatives for the space width and immersion index in three-beam imaging of a grating

Coherent light of vacuum wavelength λ falls normally on a thin grating mask of pitch p (wafer scale). Its amplitude transmission is 1 in spaces of width w and −τ elsewhere. Orders 0 and ±1 form an image in water of refractive index n.

The symbol ff is the space fraction w/p, and fz = τ/(1+τ) is the fraction at which order 0 vanishes. Taking the order amplitudes at the mask to be the Fourier coefficients of the transmission, the ratio of first to zeroth order is g = sin(π·ff)/(π·(ff − fz)).

The symbol th is the angle of the first orders to the optical axis in the water, and ss = λ/p, so the grating equation gives n = ss/sin(th). The derivatives of g with respect to ff and of n with respect to th enter the first-order errors of w and n.
-/

open Real

namespace DerivativesForTheSpaceWidthAnd

/-- For positive ff and fz with ff ≠ fz and sin(π·ff) ≠ 0, the amplitude ratio g = sin(π·ff)/(π·(ff − fz)) has the logarithmic derivative (dg/dff)/g = π·cot(π·ff) − 1/(ff − fz) with respect to the space fraction ff. -/
theorem log_derivative_of_order_amplitude_ratio (ff fz : ℝ) (hff : 0 < ff) (hfz : 0 < fz) (hne : sin (π * ff) / (π * (ff - fz)) ≠ 0)
    (hne1 : π * (ff - fz) ≠ 0) (hne2 : sin (π * ff) ≠ 0) (hne3 : ff - fz ≠ 0) :
    deriv (fun ff ↦ sin (π * ff) / (π * (ff - fz))) ff / (sin (π * ff) / (π * (ff - fz))) = π * cos (π * ff) / sin (π * ff) - 1 / (ff - fz) := by
  have hder : HasDerivAt (fun ff ↦ sin (π * ff) / (π * (ff - fz))) _ ff :=
    ((hasDerivAt_id' _).const_mul π).sin.fun_div (((hasDerivAt_id' _).sub_const fz).const_mul π) hne1
  rw [hder.deriv]
  field_simp

/-- For positive th and ss with sin(th) ≠ 0, the index n = ss/sin(th) has the derivative −n·cot(th) with respect to the first-order angle th, at fixed ss = λ/p. -/
theorem derivative_of_index_with_respect_to_order_angle (th ss : ℝ) (hth : 0 < th) (hss : 0 < ss) (hne : sin th ≠ 0) :
    deriv (fun th ↦ ss / sin th) th = (-(ss / sin th)) * cos th / sin th := by
  have hder : HasDerivAt (fun th ↦ ss / sin th) _ th :=
    (hasDerivAt_const _ ss).fun_div (hasDerivAt_id' _).sin hne
  rw [hder.deriv]
  ring

end DerivativesForTheSpaceWidthAnd
